import Mathlib

/-!
# Triangle identities in two derivations of Gegenbauer's addition theorem

A triangle has sides u and v with included angle α, and x = cos α. The squared third side is ss = u² + v² − 2uvx. Gegenbauer's addition theorem expands a cylinder function of the third side, divided by a power of that side, in Gegenbauer polynomials of x, for v < u.

One derivation separates variables in v and x at fixed u, applying the chain rule to a function of ss. Another uses Cartesian coordinates z = ux and y = u√(1 − x²) and follows a path with y and the third side fixed. Along it, v is replaced by the path parameter t, running from 0 to v, and z by z − v + t. The side u then has squared length y² + (z − v + t)². The theorems take u, v, x and t positive.
-/

open Real

namespace TriangleIdentitiesInTwoDerivationsOf

/-- The squared third side ss = u² + v² − 2uvx satisfies (∂ss/∂v)² + (1 − x²)(∂ss/∂x)²/v² = 4·ss, where each partial derivative holds the other two of u, v and x fixed. -/
theorem squared_third_side_gradient_identity (u v x ss : ℝ) (hu : 0 < u) (hv : 0 < v) (hx : 0 < x)
    (ess : ss = u ^ 2 + v ^ 2 - 2 * u * v * x) :
    (deriv (fun v ↦ u ^ 2 + v ^ 2 - 2 * u * v * x) v) ^ 2 + (1 - x ^ 2) * (deriv (fun x ↦ u ^ 2 + v ^ 2 - 2 * u * v * x) x) ^ 2 / v ^ 2 = 4 * ss := by
  subst ess
  have hder1 : HasDerivAt (fun v ↦ u ^ 2 + v ^ 2 - 2 * u * v * x) _ v :=
    (((hasDerivAt_id' _).fun_pow 2).const_add (u ^ 2)).fun_sub (((hasDerivAt_id' _).const_mul (2 * u)).mul_const x)
  have hder2 : HasDerivAt (fun x ↦ u ^ 2 + v ^ 2 - 2 * u * v * x) _ x :=
    ((hasDerivAt_id' _).const_mul (2 * u * v)).const_sub (u ^ 2 + v ^ 2)
  rw [hder1.deriv, hder2.deriv]
  field_simp
  ring

/-- Along the path, the squared length u²(1 − x²) + (ux − v + t)² of one side minus the squared length t² of the other equals ss + 2t(ux − v), which is linear in t. -/
theorem difference_of_squared_sides_linear_along_path (u v t x ss : ℝ) (hu : 0 < u) (hv : 0 < v) (ht : 0 < t) (hx : 0 < x)
    (ess : ss = u ^ 2 + v ^ 2 - 2 * u * v * x) :
    u ^ 2 * (1 - x ^ 2) + (u * x - v + t) ^ 2 - t ^ 2 = ss + 2 * t * (u * x - v) := by
  subst ess
  ring

end TriangleIdentitiesInTwoDerivationsOf
